import Mathlib

/-!
# Electron collection and the straight-line fit in the constant-photovoltage method

A p-type wafer with a depleted front surface is lit, and the photon flux is adjusted at each wavelength to hold the surface photovoltage constant. In the quasi-neutral bulk, electrons diffuse and recombine with constant diffusion coefficient D and lifetime. L is their diffusion length, H the thickness of the bulk, and y the distance from the edge of the depletion layer. sb = S·L/D, where S is the recombination velocity of the back surface. The collection function of y is the probability that an electron generated at y reaches the depletion layer.

The absorbed fluxes p1, p2, p3 belong to three absorption depths in increasing order, with equal spacing dl. A straight line in the absorption depth is fitted to them with equal weights; g is its value at the middle depth and m its slope.
-/

open Real

namespace ElectronCollectionAndTheStraightLine

/-- At the back surface y = H, L times the derivative of the collection function with respect to y equals −sb times the function's value. -/
theorem collection_function_satisfies_back_surface_condition (L H sb : ℝ) (hL : 0 < L) (hH : 0 < H) (hsb : 0 < sb) :
    L * deriv (fun y ↦ (cosh ((H - y) / L) + sb * sinh ((H - y) / L)) / (cosh (H / L) + sb * sinh (H / L))) H + sb * ((cosh ((H - H) / L) + sb * sinh ((H - H) / L)) / (cosh (H / L) + sb * sinh (H / L))) = 0 := by
  have hder : HasDerivAt (fun y ↦ (cosh ((H - y) / L) + sb * sinh ((H - y) / L)) / (cosh (H / L) + sb * sinh (H / L))) _ H :=
    ((((hasDerivAt_id' _).const_sub H).div_const L).cosh.fun_add ((((hasDerivAt_id' _).const_sub H).div_const L).sinh.const_mul sb)).div_const (cosh (H / L) + sb * sinh (H / L))
  rw [hder.deriv]
  simp only [Real.sinh_eq, Real.cosh_eq, Real.tanh_eq_sinh_div_cosh]
  field_simp
  ring

/-- For any positive slope m, the derivative of the sum of squared residuals with respect to g is zero when g is the mean of the three fluxes. -/
theorem sum_of_squares_stationary_at_mean_flux (m p1 p2 p3 dl : ℝ) (hm : 0 < m) (hp1 : 0 < p1) (hp2 : 0 < p2) (hp3 : 0 < p3)
    (hdl : 0 < dl) :
    deriv (fun g ↦ (p1 - g + m * dl) ^ 2 + (p2 - g) ^ 2 + (p3 - g - m * dl) ^ 2) ((p1 + p2 + p3) / 3) = 0 := by
  have hder : HasDerivAt (fun g ↦ (p1 - g + m * dl) ^ 2 + (p2 - g) ^ 2 + (p3 - g - m * dl) ^ 2) _ ((p1 + p2 + p3) / 3) :=
    (((((hasDerivAt_id' _).const_sub p1).add_const (m * dl)).fun_pow 2).fun_add (((hasDerivAt_id' _).const_sub p2).fun_pow 2)).fun_add ((((hasDerivAt_id' _).const_sub p3).sub_const (m * dl)).fun_pow 2)
  rw [hder.deriv]
  ring

/-- For any positive g, the derivative of the sum of squared residuals with respect to the slope m is zero when m is the difference of the outer fluxes, p3 − p1, divided by the distance 2·dl between their absorption depths. -/
theorem sum_of_squares_stationary_at_outer_point_slope (g p1 p2 p3 dl : ℝ) (hg : 0 < g) (hp1 : 0 < p1) (hp2 : 0 < p2) (hp3 : 0 < p3)
    (hdl : 0 < dl) :
    deriv (fun m ↦ (p1 - g + m * dl) ^ 2 + (p2 - g) ^ 2 + (p3 - g - m * dl) ^ 2) ((p3 - p1) / (2 * dl)) = 0 := by
  have hder : HasDerivAt (fun m ↦ (p1 - g + m * dl) ^ 2 + (p2 - g) ^ 2 + (p3 - g - m * dl) ^ 2) _ ((p3 - p1) / (2 * dl)) :=
    (((((hasDerivAt_id' _).mul_const dl).const_add (p1 - g)).fun_pow 2).add_const ((p2 - g) ^ 2)).fun_add ((((hasDerivAt_id' _).mul_const dl).const_sub (p3 - g)).fun_pow 2)
  rw [hder.deriv]
  field_simp
  ring

end ElectronCollectionAndTheStraightLine
